import Mathlib

/-!
# Growth of a tin whisker fed by radial diffusion

A cylindrical Sn whisker of radius a passes through an Sn layer of thickness s. The compressive stress in the layer has magnitude sig at distance b from the whisker axis and zero at the whisker surface. At distance r from the axis it is taken as sig · log(r/a) / log(b/a), with the natural logarithm. Diffusion is steady and radial, with no atoms gained or lost between a and b. The chemical potential of an atom is linear in the stress, with the atomic volume w as coefficient. D is the effective diffusivity of Sn atoms in the layer and th is the thermal energy kT. Jin is the inward atom flux per unit area, and Ndot is the number of atoms entering the whisker per unit time. All of them lengthen it at fixed radius, and vs is the growth rate of its length.
-/

open Real

namespace GrowthOfATinWhiskerFed

/-- The logarithmic stress profile vanishes at the whisker surface, r = a. -/
theorem stress_zero_at_whisker_surface (a b sig : ℝ) (ha : 0 < a) (hb : 0 < b) (hsig : 0 < sig) (hne : log (b / a) ≠ 0) :
    sig * log (a / a) / log (b / a) = 0 := by
  norm_num

/-- At the distance b from the axis, the logarithmic stress profile takes the value sig. -/
theorem stress_at_outer_radius (a b sig : ℝ) (ha : 0 < a) (hb : 0 < b) (hsig : 0 < sig) (hne : log (b / a) ≠ 0) :
    sig * log (b / a) / log (b / a) = sig := by
  field_simp

/-- For the logarithmic stress profile, the inward flux times the cylinder area 2πrs equals Ndot = 2πs·D·sig / (th·log(b/a)), whatever the radius r. -/
theorem inward_atom_current_same_at_every_radius (r a b s D th sig Jin Ndot : ℝ) (hr : 0 < r) (ha : 0 < a) (hb : 0 < b) (hs : 0 < s)
    (hD : 0 < D) (hth : 0 < th) (hsig : 0 < sig) (hne : log (b / a) ≠ 0)
    (hne1 : th * log (b / a) ≠ 0)
    (eJin : Jin = D / th * deriv (fun r ↦ sig * log (r / a) / log (b / a)) r)
    (eNdot : Ndot = 2 * π * s * D * sig / (th * log (b / a))) :
    2 * π * r * s * Jin = Ndot := by
  subst eNdot eJin
  have hder : HasDerivAt (fun r ↦ sig * log (r / a) / log (b / a)) _ r :=
    ((((hasDerivAt_id' _).div_const a).log (by positivity)).const_mul sig).div_const (log (b / a))
  rw [hder.deriv]
  field_simp

/-- The volume of atoms entering through the side area 2πas per unit time, divided by the whisker cross-section πa², equals the growth rate vs = 2s·D·w·sig / (th·a²·log(b/a)). -/
theorem growth_rate_from_flux_at_whisker_surface (a b s D w th sig vs : ℝ) (ha : 0 < a) (hb : 0 < b) (hs : 0 < s) (hD : 0 < D)
    (hw : 0 < w) (hth : 0 < th) (hsig : 0 < sig) (hne : th * a ^ 2 * log (b / a) ≠ 0)
    (hne1 : log (b / a) ≠ 0) (evs : vs = 2 * s * D * w * sig / (th * a ^ 2 * log (b / a))) :
    w * 2 * π * a * s * (D / th * deriv (fun r ↦ sig * log (r / a) / log (b / a)) a) / (π * a ^ 2) = vs := by
  subst evs
  have hder : HasDerivAt (fun r ↦ sig * log (r / a) / log (b / a)) _ a :=
    ((((hasDerivAt_id' _).div_const a).log (by positivity)).const_mul sig).div_const (log (b / a))
  rw [hder.deriv]
  field_simp

/-- Halving the whisker radius, with all other parameters fixed, multiplies the growth rate by 4·log(b/a) / log(2b/a). -/
theorem growth_rate_ratio_for_halved_radius (a b s D w th sig vs : ℝ) (ha : 0 < a) (hb : 0 < b) (hs : 0 < s) (hD : 0 < D)
    (hw : 0 < w) (hth : 0 < th) (hsig : 0 < sig) (hne : th * a ^ 2 * log (b / a) ≠ 0)
    (hne1 : vs ≠ 0) (hne2 : th * (a / 2) ^ 2 * log (b / (a / 2)) ≠ 0)
    (hne3 : log (2 * b / a) ≠ 0)
    (evs : vs = 2 * s * D * w * sig / (th * a ^ 2 * log (b / a))) :
    2 * s * D * w * sig / (th * (a / 2) ^ 2 * log (b / (a / 2))) / vs = 4 * log (b / a) / log (2 * b / a) := by
  subst evs
  field_simp
  ring

end GrowthOfATinWhiskerFed
